import Mathlib

/-!
# Surface coverage of a segregating additive in a film of finite thickness

A film of thickness h is a lattice of equal-volume sites, each holding one additive or matrix molecule. The additive is conserved, with overall volume fraction p. It gathers in a surface layer of thickness a < h, and r = a/h. Exchanging an interior additive molecule with a surface matrix molecule lowers the energy by a constant E > 0, and q = exp(E/kT) at temperature T. Within each region all arrangements have equal energy.

The coverage y is the additive fraction in the surface layer; by conservation, the interior fraction is bs = (p − r·y)/(1 − r). Minimizing the free energy gives the segregation law y/(1 − y) = q·bs/(1 − bs), which solved for the interior fraction reads y/(y + q(1 − y)). The coverage quadratic is Q = r(q − 1)y² − B·y + q·p, whose linear coefficient is −B, with B = 1 + (q − 1)(r + p).
-/

open Real

namespace SurfaceCoverageOfASegregatingAdditive

/-- With the interior fraction bs fixed by conservation, (1 − r) times q·bs·(1 − y) − y·(1 − bs), the difference between the two sides of the segregation law cleared of denominators, equals the coverage quadratic Q. -/
theorem cleared_segregation_law_eq_coverage_quadratic (y r p q B Q bs : ℝ) (hy : 0 < y) (hr : 0 < r) (hp : 0 < p) (hq : 0 < q)
    (hne : 1 - r ≠ 0) (eB : B = 1 + (q - 1) * (r + p))
    (eQ : Q = r * (q - 1) * y ^ 2 - B * y + q * p) (ebs : bs = (p - r * y) / (1 - r)) :
    (1 - r) * (q * bs * (1 - y) - y * (1 - bs)) = Q := by
  subst ebs eQ eB
  field_simp
  ring

/-- At full coverage, y = 1, the coverage quadratic has the value −(1 − p). -/
theorem coverage_quadratic_at_full_coverage (r p q : ℝ) (hr : 0 < r) (hp : 0 < p) (hq : 0 < q) :
    r * (q - 1) * 1 ^ 2 - (1 + (q - 1) * (r + p)) * 1 + q * p = -(1 - p) := by
  ring

/-- At y = p/r, the value corresponding to all the additive being in the surface layer, the coverage quadratic equals −p(1 − r)/r. -/
theorem coverage_quadratic_at_depletion_bound (r p q : ℝ) (hr : 0 < r) (hp : 0 < p) (hq : 0 < q) :
    r * (q - 1) * (p / r) ^ 2 - (1 + (q - 1) * (r + p)) * (p / r) + q * p = (-p) * (1 - r) / r := by
  field_simp
  ring

/-- At fixed q, the interior fraction y/(y + q(1 − y)) given by the segregation law has derivative q/(y + q(1 − y))² with respect to the coverage y, where the denominator is nonzero. -/
theorem deriv_interior_fraction_wrt_coverage (y q : ℝ) (hy : 0 < y) (hq : 0 < q) (hne : y + q * (1 - y) ≠ 0)
    (hne1 : (y + q * (1 - y)) ^ 2 ≠ 0) :
    deriv (fun y ↦ y / (y + q * (1 - y))) y = q / (y + q * (1 - y)) ^ 2 := by
  have hder : HasDerivAt (fun y ↦ y / (y + q * (1 - y))) _ y :=
    (hasDerivAt_id' _).fun_div ((hasDerivAt_id' _).fun_add (((hasDerivAt_id' _).const_sub 1).const_mul q)) hne
  rw [hder.deriv]
  ring

end SurfaceCoverageOfASegregatingAdditive
